import Mathlib

/-!
# Carbon balance in methane–hydrogen etching of titanium-masked InAs

In a model of CH₄/H₂ plasma etching of titanium-masked InAs, carbon sticks on both surfaces at flux j. Coverage x counts carbon layers, each holding ns atoms per unit area; t is time. Hydrogen cleaning removes carbon at flux ee·min(x, 1). From InAs, indium leaves at flux g·x up to one layer and g/u under polymer (x > 1), each atom carrying mm carbon atoms. Here u = exp((x − 1)/lm), with lm the attenuation length in layers. Carbon conservation makes ns·dx/dt equal deposition minus removal. Further, dd = j − ee, and w is the initial value of u − mm·g/dd. Starting bare, InAs stays below one layer while the mask gains polymer in the window ee < j < ee + mm·g. An alternative "blocking law" takes the first-layer indium flux as 4·g·x·(1 − x).
-/

open Real

namespace CarbonBalanceInMethaneHydrogenEtching

/-- The coverage x(t) = (j/ee)·(1 − exp(−ee·t/ns)) satisfies the first-layer carbon balance of the mask, ns·dx/dt = j − ee·x. -/
theorem mask_coverage_solves_first_layer_balance (t j ee ns : ℝ) (ht : 0 < t) (hj : 0 < j) (hee : 0 < ee) (hns : 0 < ns) :
    ns * deriv (fun t ↦ j / ee * (1 - exp ((-ee) * t / ns))) t = j - ee * (j / ee) * (1 - exp ((-ee) * t / ns)) := by
  have hder : HasDerivAt (fun t ↦ j / ee * (1 - exp ((-ee) * t / ns))) _ t :=
    ((((hasDerivAt_id' _).const_mul (-ee)).div_const ns).exp.const_sub 1).const_mul (j / ee)
  rw [hder.deriv]
  field_simp
  ring

/-- For positive dd and w, let u(t) = mm·g/dd + w·exp(dd·t/(lm·ns)). The number of polymer layers y = lm·ln u then satisfies the carbon balance of polymer-covered InAs, ns·dy/dt = dd − mm·g/u. -/
theorem polymer_layer_number_solves_inas_balance (t g mm ns lm w dd : ℝ) (ht : 0 < t) (hg : 0 < g) (hmm : 0 < mm) (hns : 0 < ns)
    (hlm : 0 < lm) (hw : 0 < w) (hdd : 0 < dd) :
    ns * deriv (fun t ↦ lm * log (mm * g / dd + w * exp (dd * t / (lm * ns)))) t = dd - mm * g / (mm * g / dd + w * exp (dd * t / (lm * ns))) := by
  have hder : HasDerivAt (fun t ↦ lm * log (mm * g / dd + w * exp (dd * t / (lm * ns)))) _ t :=
    ((((((hasDerivAt_id' _).const_mul dd).div_const (lm * ns)).exp.const_mul w).const_add (mm * g / dd)).log (by positivity)).const_mul lm
  rw [hder.deriv]
  field_simp
  ring

/-- With the steady InAs coverage x∞ = j/(ee + mm·g), the excess j − ee equals the carbon flux mm·g·x∞ carried off by the etch product minus ee·(1 − x∞). -/
theorem excess_deposition_in_terms_of_steady_etch_flux (j ee g mm : ℝ) (hj : 0 < j) (hee : 0 < ee) (hg : 0 < g) (hmm : 0 < mm) :
    j - ee = mm * g * j / (ee + mm * g) - ee * (1 - j / (ee + mm * g)) := by
  field_simp
  ring

/-- The expression ((ee + mm·g)/g)·(1 − ee/j), the ratio of carbon gain on the polymer-covered mask to the steady indium flux from InAs, equals mm at the upper edge of the window, j = ee + mm·g. -/
theorem mask_carbon_per_indium_at_upper_edge (ee g mm : ℝ) (hee : 0 < ee) (hg : 0 < g) (hmm : 0 < mm) :
    (ee + mm * g) / g * (1 - ee / (ee + mm * g)) = mm := by
  field_simp
  ring

/-- The blocking-law expression for the total carbon removal flux, ee·x + 4·mm·g·x·(1 − x), has zero slope at x = 1/2 + ee/(8·mm·g). -/
theorem blocking_law_removal_flux_stationary_point (ee g mm : ℝ) (hee : 0 < ee) (hg : 0 < g) (hmm : 0 < mm) :
    deriv (fun x ↦ ee * x + 4 * mm * g * x * (1 - x)) (1 / 2 + ee / (8 * mm * g)) = 0 := by
  have hder : HasDerivAt (fun x ↦ ee * x + 4 * mm * g * x * (1 - x)) _ (1 / 2 + ee / (8 * mm * g)) :=
    ((hasDerivAt_id' _).const_mul ee).fun_add (((hasDerivAt_id' _).const_mul (4 * mm * g)).fun_mul ((hasDerivAt_id' _).const_sub 1))
  rw [hder.deriv]
  field_simp
  ring

/-- At x = 1/2 + ee/(8·mm·g), the blocking-law expression for the removal flux takes the value (ee + 4·mm·g)²/(16·mm·g). -/
theorem blocking_law_removal_flux_at_stationary_point (ee g mm : ℝ) (hee : 0 < ee) (hg : 0 < g) (hmm : 0 < mm) :
    ee * (1 / 2 + ee / (8 * mm * g)) + 4 * mm * g * (1 / 2 + ee / (8 * mm * g)) * (1 - (1 / 2 + ee / (8 * mm * g))) = (ee + 4 * mm * g) ^ 2 / (16 * mm * g) := by
  field_simp
  ring

/-- The stationary value of the blocking-law removal flux minus the lower edge ee of the window equals (4·mm·g − ee)²/(16·mm·g). -/
theorem blocking_law_stationary_flux_minus_lower_edge (ee g mm : ℝ) (hee : 0 < ee) (hg : 0 < g) (hmm : 0 < mm) :
    (ee + 4 * mm * g) ^ 2 / (16 * mm * g) - ee = (4 * mm * g - ee) ^ 2 / (16 * mm * g) := by
  field_simp
  ring

/-- The upper edge ee + mm·g of the original window minus the stationary value of the blocking-law removal flux equals ee·(8·mm·g − ee)/(16·mm·g). -/
theorem upper_edge_minus_blocking_law_stationary_flux (ee g mm : ℝ) (hee : 0 < ee) (hg : 0 < g) (hmm : 0 < mm) :
    ee + mm * g - (ee + 4 * mm * g) ^ 2 / (16 * mm * g) = ee * (8 * mm * g - ee) / (16 * mm * g) := by
  field_simp
  ring

end CarbonBalanceInMethaneHydrogenEtching
